import Mathlib

/-!
# Adsorbate coverage on growing concave and convex silver surfaces

Silver is deposited at constant speed vel in a via with a cylindrical wall and a hemispherical bottom, and on the outside of a convex cylinder. An adsorbed catalyst stays on the moving surface, without incorporation into the metal or lateral diffusion, and the density of surface sites is constant. Coverage is the number of adsorbates per surface site.

q0 is the initial coverage, rstart the initial radius and tm the time. In the via, ra = rstart − vel·tm is the common radius of wall and bottom at time tm, cw and cb are the coverages of wall and bottom, and sig is the net adsorption rate (adsorption minus desorption) per surface site. The convex cylinder has the radius rstart + vel·tm, the coverage cc and no net adsorption.
-/

open Real

namespace AdsorbateCoverageOnGrowingConcaveAnd

/-- The closed-form coverage of the cylindrical via wall has the time derivative vel·cw/ra + sig, the sum of a curvature term and the net adsorption rate per site. -/
theorem deriv_wall_coverage_eq_curvature_term_add_adsorption (q0 rstart tm vel sig ra cw : ℝ) (hq0 : 0 < q0) (hrstart : 0 < rstart) (htm : 0 < tm)
    (hvel : 0 < vel) (hsig : 0 < sig) (hne : ra ≠ 0) (hne1 : rstart - vel * tm ≠ 0)
    (era : ra = rstart - vel * tm)
    (ecw : cw = (q0 * rstart + sig * (rstart ^ 2 - ra ^ 2) / (2 * vel)) / ra) :
    deriv (fun tm ↦ (q0 * rstart + sig * (rstart ^ 2 - (rstart - vel * tm) ^ 2) / (2 * vel)) / (rstart - vel * tm)) tm = vel * cw / ra + sig := by
  subst ecw era
  have hder : HasDerivAt (fun tm ↦ (q0 * rstart + sig * (rstart ^ 2 - (rstart - vel * tm) ^ 2) / (2 * vel)) / (rstart - vel * tm)) _ tm :=
    ((((((((hasDerivAt_id' _).const_mul vel).const_sub rstart).fun_pow 2).const_sub (rstart ^ 2)).const_mul sig).div_const (2 * vel)).const_add (q0 * rstart)).fun_div (((hasDerivAt_id' _).const_mul vel).const_sub rstart) hne1
  rw [hder.deriv]
  field_simp
  ring

/-- The closed-form coverage of the hemispherical via bottom has the time derivative 2·vel·cb/ra + sig, where 2/ra is the sum of the two principal curvatures. -/
theorem deriv_bottom_coverage_eq_curvature_term_add_adsorption (q0 rstart tm vel sig ra cb : ℝ) (hq0 : 0 < q0) (hrstart : 0 < rstart) (htm : 0 < tm)
    (hvel : 0 < vel) (hsig : 0 < sig) (hne : ra ^ 2 ≠ 0) (hne1 : (rstart - vel * tm) ^ 2 ≠ 0)
    (hne2 : ra ≠ 0) (era : ra = rstart - vel * tm)
    (ecb : cb = (q0 * rstart ^ 2 + sig * (rstart ^ 3 - ra ^ 3) / (3 * vel)) / ra ^ 2) :
    deriv (fun tm ↦ (q0 * rstart ^ 2 + sig * (rstart ^ 3 - (rstart - vel * tm) ^ 3) / (3 * vel)) / (rstart - vel * tm) ^ 2) tm = 2 * vel * cb / ra + sig := by
  subst ecb era
  have hder : HasDerivAt (fun tm ↦ (q0 * rstart ^ 2 + sig * (rstart ^ 3 - (rstart - vel * tm) ^ 3) / (3 * vel)) / (rstart - vel * tm) ^ 2) _ tm :=
    ((((((((hasDerivAt_id' _).const_mul vel).const_sub rstart).fun_pow 3).const_sub (rstart ^ 3)).const_mul sig).div_const (3 * vel)).const_add (q0 * rstart ^ 2)).fun_div ((((hasDerivAt_id' _).const_mul vel).const_sub rstart).fun_pow 2) hne1
  rw [hder.deriv]
  field_simp
  ring

/-- On a cylinder growing outward without net adsorption, the coverage q0·rstart/(rstart + vel·tm) has the time derivative −vel·cc/(rstart + vel·tm). -/
theorem deriv_convex_cylinder_coverage_eq_neg_curvature_term (q0 rstart tm vel cc : ℝ) (hq0 : 0 < q0) (hrstart : 0 < rstart) (htm : 0 < tm)
    (hvel : 0 < vel) (ecc : cc = q0 * rstart / (rstart + vel * tm)) :
    deriv (fun tm ↦ q0 * rstart / (rstart + vel * tm)) tm = (-vel) * cc / (rstart + vel * tm) := by
  subst ecc
  have hder : HasDerivAt (fun tm ↦ q0 * rstart / (rstart + vel * tm)) _ tm :=
    (hasDerivAt_const _ (q0 * rstart)).fun_div (((hasDerivAt_id' _).const_mul vel).const_add rstart) (by positivity)
  rw [hder.deriv]
  field_simp
  ring

end AdsorbateCoverageOnGrowingConcaveAnd
